import Mathlib

/-!
# Elastic strain and energy of dilatational misfits

A linear elastic, isotropic medium has Young's modulus Y, Poisson ratio nu and Lamé constants lam and mu (mu is the shear modulus); B = 2 mu + 3 lam. Bonded inclusions with the same moduli would, if cut free, undergo the small linear strain ep in every direction.

For an inclusion in an infinite medium, the displacement is the gradient of a potential whose Laplacian is A inside and 0 outside.

In a free periodic stack of flat layers, misfitting layers (index 1) fill the volume fraction z and matrix layers (index 2) the rest. b1, b2 are the elastic strains in each in-plane direction, n1, n2 those along the layer normal, and ul1, ul2 the elastic energies per volume of layer.

In a long bar with one misfitting half, a trial displacement has a transition zone of length d; x is the position along the bar from the zone's start, y a transverse coordinate from the axis.
-/

open Real

namespace ElasticStrainAndEnergyOfDilatational

/-- The coefficient B = 2 mu + 3 lam equals Y / (1 − 2 nu). -/
theorem misfit_stress_coefficient_from_young_and_poisson (Y nu lam mu B : ℝ) (hY : 0 < Y) (hnu : 0 < nu) (hne : (1 + nu) * (1 - 2 * nu) ≠ 0)
    (hne1 : 1 - 2 * nu ≠ 0) (elam : lam = Y * nu / ((1 + nu) * (1 - 2 * nu)))
    (emu : mu = Y / (2 * (1 + nu))) (eB : B = 2 * mu + 3 * lam) :
    B = Y / (1 - 2 * nu) := by
  subst eB emu elam
  field_simp
  ring

/-- The coefficient A = B ep / (lam + 2 mu), which is the total dilatation inside the inclusion, equals ep (1 + nu) / (1 − nu). -/
theorem dilatation_inside_inclusion_from_misfit (Y ep nu lam mu B A : ℝ) (hY : 0 < Y) (hep : 0 < ep) (hnu : 0 < nu)
    (hne : (1 + nu) * (1 - 2 * nu) ≠ 0) (hne1 : lam + 2 * mu ≠ 0) (hne2 : 1 - nu ≠ 0)
    (elam : lam = Y * nu / ((1 + nu) * (1 - 2 * nu))) (emu : mu = Y / (2 * (1 + nu)))
    (eB : B = 2 * mu + 3 * lam) (eA : A = B * ep / (lam + 2 * mu)) :
    A = (1 + nu) / (1 - nu) * ep := by
  subst eA eB emu elam
  grind

/-- For the given strains in the two kinds of layer, the elastic energy per volume of the whole stack is Y ep² z (1 − z) / (1 − nu). -/
theorem mean_elastic_energy_density_of_layer_stack (Y ep nu z b1 lam mu n1 ul1 b2 n2 ul2 : ℝ) (hY : 0 < Y) (hep : 0 < ep) (hnu : 0 < nu)
    (hz : 0 < z) (hne : (1 + nu) * (1 - 2 * nu) ≠ 0) (hne1 : 1 - nu ≠ 0)
    (eb1 : b1 = (z - 1) * ep) (elam : lam = Y * nu / ((1 + nu) * (1 - 2 * nu)))
    (emu : mu = Y / (2 * (1 + nu))) (en1 : n1 = (-2) * nu / (1 - nu) * b1)
    (eul1 : ul1 = lam * (2 * b1 + n1) ^ 2 / 2 + mu * (2 * b1 ^ 2 + n1 ^ 2))
    (eb2 : b2 = z * ep) (en2 : n2 = (-2) * nu / (1 - nu) * b2)
    (eul2 : ul2 = lam * (2 * b2 + n2) ^ 2 / 2 + mu * (2 * b2 ^ 2 + n2 ^ 2)) :
    z * ul1 + (1 - z) * ul2 = Y * ep ^ 2 * z * (1 - z) / (1 - nu) := by
  subst eul2 en2 eb2 eul1 en1 emu elam eb1
  grind

/-- If the transverse displacement is ep (1 − x/d) y and the displacement along the bar does not vary with y, the shear strain is −ep y / (2 d). -/
theorem shear_strain_in_bar_transition_zone (ep d x y : ℝ) (hep : 0 < ep) (hd : 0 < d) :
    (deriv (fun x ↦ ep * (1 - x / d) * y) x + 0) / 2 = (-ep) * y / (2 * d) := by
  have hder : HasDerivAt (fun x ↦ ep * (1 - x / d) * y) _ x :=
    ((((hasDerivAt_id' _).div_const d).const_sub 1).const_mul ep).mul_const y
  rw [hder.deriv]
  ring

end ElasticStrainAndEnergyOfDilatational
